import Mathlib

/-!
# Gold redeposition from solder onto a nickel pad: square-root front and covariance of the fitted parameters

Solder holds gold in AuSn₄ particles, Cs per volume of solder, and is saturated with dissolved gold. A fixed nickel pad keeps the dissolved concentration lower by dcs ≪ Cs. Gold diffuses to the pad in one dimension with constant diffusion coefficient Ds. The particles dissolve at a front a distance xf from the pad at time ts. With a nearly linear profile behind the front, the gold balance is Cs·d(xf)/d(ts) = Ds·dcs/xf.

The gold deposited per pad area, Cs·xf, is fitted as as1·√ts and the front position as bs1·√ts. The slopes as1 and bs1 have independent errors with variances va and vb, and give Cs = as1/bs1 and Ds·dcs = as1·bs1/2. All quantities are positive, and log is the natural logarithm.
-/

open Real

namespace GoldRedepositionFromSolderOntoA

/-- The front position xf = √(2·Ds·dcs·ts/Cs) satisfies the gold balance at every positive time: Cs times the front velocity equals Ds·dcs/xf. -/
theorem square_root_front_satisfies_gold_balance (Ds dcs Cs ts xf : ℝ) (hDs : 0 < Ds) (hdcs : 0 < dcs) (hCs : 0 < Cs) (hts : 0 < ts)
    (exf : xf = √(2 * Ds * dcs * ts / Cs)) :
    Cs * deriv (fun ts ↦ √(2 * Ds * dcs * ts / Cs)) ts = Ds * dcs / xf := by
  subst exf
  have hder : HasDerivAt (fun ts ↦ √(2 * Ds * dcs * ts / Cs)) _ ts :=
    (((hasDerivAt_id' _).const_mul (2 * Ds * dcs)).div_const Cs).sqrt (by positivity)
  rw [hder.deriv]
  field_simp

/-- The first-order propagation formula for the covariance of log(as1/bs1) and log(as1·bs1/2), the logarithms of the fitted Cs and Ds·dcs, evaluates to va/as1² − vb/bs1². This is the difference of the squared relative errors of the two independent slopes. -/
theorem first_order_covariance_of_log_parameters (as1 bs1 va vb : ℝ) (has1 : 0 < as1) (hbs1 : 0 < bs1) (hva : 0 < va) (hvb : 0 < vb) :
    va * deriv (fun as1 ↦ log (as1 / bs1)) as1 * deriv (fun as1 ↦ log (as1 * bs1 / 2)) as1 + vb * deriv (fun bs1 ↦ log (as1 / bs1)) bs1 * deriv (fun bs1 ↦ log (as1 * bs1 / 2)) bs1 = va / as1 ^ 2 - vb / bs1 ^ 2 := by
  have hder1 : HasDerivAt (fun as1 ↦ log (as1 / bs1)) _ as1 :=
    ((hasDerivAt_id' _).div_const bs1).log (by positivity)
  have hder2 : HasDerivAt (fun as1 ↦ log (as1 * bs1 / 2)) _ as1 :=
    (((hasDerivAt_id' _).mul_const bs1).div_const 2).log (by positivity)
  have hder3 : HasDerivAt (fun bs1 ↦ log (as1 / bs1)) _ bs1 :=
    ((hasDerivAt_const _ as1).fun_div (hasDerivAt_id' _) (by positivity)).log (by positivity)
  have hder4 : HasDerivAt (fun bs1 ↦ log (as1 * bs1 / 2)) _ bs1 :=
    (((hasDerivAt_id' _).const_mul as1).div_const 2).log (by positivity)
  rw [hder1.deriv, hder2.deriv, hder3.deriv, hder4.deriv]
  field_simp
  ring

end GoldRedepositionFromSolderOntoA
